import Mathlib

/-!
# The ionic atmosphere and the Fuoss–Kraus conductance minimum

In Fuoss–Kraus theory a 1:1 salt (concentration c) in a low-permittivity solvent forms dominant pairs (dissociation constant K), simple ions and triple ions (common dissociation constant k₃). The ionic atmosphere enters to first order, through Debye–Hückel activities, relaxation and electrophoresis.

La, la are the summed limiting conductances of simple and triple ions respectively; y = [pair]/k₃ ≈ c/k₃. The mean carrier conductance is Λₐ = (La+la·y)/(1+y). At the uncorrected molar conductance minimum cₘ, y equals rs and triple ions carry the charge fraction ws.

The coupling s is half the Bjerrum-to-Debye length ratio; sv is its value without activity correction (at cₘ in dsym, gsym), so s = sv·exp(s/2). Relaxation and electrophoresis reduce Λₐ by bt·Λₐ·s and Lx·s; x = Lx/Λₐ, and bs is x at cₘ. To first order, dsym is the minimum's shift in ln c, gsym the relative change of its height.
-/

open Real

namespace TheIonicAtmosphereAndTheFuoss

/-- With s approximated by sv·exp(sv/2), the factor exp(s)·(1 − (bt + x)·s) that corrects the Fuoss–Kraus conductance has derivative 1 − bt − x with respect to sv at sv = 0. -/
theorem first_order_coefficient_of_conductance_correction (x bt : ℝ) (hx : 0 < x) (hbt : 0 < bt) :
    deriv (fun sv ↦ exp (sv * exp (sv / 2)) * (1 - (bt + x) * sv * exp (sv / 2))) 0 = 1 - bt - x := by
  have hder : HasDerivAt (fun sv ↦ exp (sv * exp (sv / 2)) * (1 - (bt + x) * sv * exp (sv / 2))) _ 0 :=
    ((hasDerivAt_id' _).fun_mul ((hasDerivAt_id' _).div_const 2).exp).exp.fun_mul ((((hasDerivAt_id' _).const_mul (bt + x)).fun_mul ((hasDerivAt_id' _).div_const 2).exp).const_sub 1)
  rw [hder.deriv]
  simp
  ring

/-- At the uncorrected minimum y = rs = La/la, the derivative of ln(1/Λₐ) with respect to ln y equals ws − 1/2, where ws = La/(La + la). -/
theorem log_derivative_of_inverse_carrier_conductance_at_minimum (La la rs ws : ℝ) (hLa : 0 < La) (hla : 0 < la) (ers : rs = La / la)
    (ews : ws = La / (La + la)) :
    rs * deriv (fun y ↦ log ((1 + y) / (La + la * y))) rs = ws - 1 / 2 := by
  subst ews ers
  have hder : HasDerivAt (fun y ↦ log ((1 + y) / (La + la * y))) _ (La / la) :=
    (((hasDerivAt_id' _).const_add 1).fun_div (((hasDerivAt_id' _).const_mul la).const_add La) (by positivity)).log (by positivity)
  rw [hder.deriv]
  field_simp
  ring

/-- Given the first-order expressions for the shift dsym and the relative height change gsym of the minimum, the combination 2·gsym + dsym, which represents the logarithmic error of the apparent pair dissociation constant, equals −sv·(2·ws − 1)·(1 − bt − 3·bs). -/
theorem log_error_of_apparent_pair_constant (La la Lx sv bt bs ws dsym gsym : ℝ) (hLa : 0 < La) (hla : 0 < la) (hLx : 0 < Lx)
    (hsv : 0 < sv) (hbt : 0 < bt) (ebs : bs = Lx / 2 * (1 / La + 1 / la))
    (ews : ws = La / (La + la))
    (edsym : dsym = (-sv) * ((1 - bt) * (1 + 2 * ws) - bs * (6 * ws - 1)))
    (egsym : gsym = sv * (1 - bt - bs)) :
    2 * gsym + dsym = (-sv) * (2 * ws - 1) * (1 - bt - 3 * bs) := by
  subst egsym edsym ews ebs
  ring

/-- Without the atmosphere, the conductivity is proportional to √y·(La + la·y), with y the pair concentration divided by k₃. The derivative of the logarithm of this expression with respect to ln y is 1/2 + y/(rs + y), where rs = La/la. -/
theorem log_derivative_of_conductivity_in_pair_concentration (y La la rs : ℝ) (hy : 0 < y) (hLa : 0 < La) (hla : 0 < la) (ers : rs = La / la) :
    y * deriv (fun y ↦ log (√y * (La + la * y))) y = 1 / 2 + y / (rs + y) := by
  subst ers
  have hder : HasDerivAt (fun y ↦ log (√y * (La + la * y))) _ y :=
    (((hasDerivAt_id' _).sqrt (by positivity)).fun_mul (((hasDerivAt_id' _).const_mul la).const_add La)).log (by positivity)
  rw [hder.deriv]
  field_simp
  rw [Real.sq_sqrt (by positivity)]
  ring

end TheIonicAtmosphereAndTheFuoss
